import Mathlib

/-!
# Response of the cone-cracking force to the substrate modulus

A sphere is pressed onto a flat, brittle substrate until a ring crack starts beside the contact. The contact is frictionless and Hertzian, and both bodies are isotropic and linearly elastic. The stress intensity factor is taken as q·F/a^(3/2), with force F, contact radius a and constant q; cracking starts when it reaches the substrate's toughness.

w is the Young's modulus of the substrate, g is 1 − ν² with ν the substrate's Poisson's ratio, and k is the contact compliance of the sphere, (1 − ν_p²)/E_p, from its own Poisson's ratio ν_p and Young's modulus E_p. The substrate's contact compliance is g/w.

With sphere radius, q, g and k held, the critical force is proportional to g/w + k at fixed toughness, and to 1 + k·w/g at fixed fracture energy (toughness squared times g/w). The theorems concern these two factors.
-/

open Real

namespace ResponseOfTheConeCrackingForce

/-- For the critical-force factor at fixed toughness, g/w + k, the derivative of its logarithm with respect to the logarithm of the substrate's Young's modulus is minus the substrate's share of the total contact compliance. -/
theorem log_log_slope_of_force_factor_at_fixed_toughness (w k g : ℝ) (hw : 0 < w) (hk : 0 < k) (hg : 0 < g) :
    w * deriv (fun w ↦ log (g / w + k)) w = (-(g / w)) / (g / w + k) := by
  have hder : HasDerivAt (fun w ↦ log (g / w + k)) _ w :=
    (((hasDerivAt_const _ g).fun_div (hasDerivAt_id' _) (by positivity)).add_const k).log (by positivity)
  rw [hder.deriv]
  field_simp
  ring

/-- For the critical-force factor at fixed fracture energy, 1 + k·w/g, the derivative of its logarithm with respect to the logarithm of the substrate's Young's modulus is the sphere's share of the total contact compliance. -/
theorem log_log_slope_of_force_factor_at_fixed_fracture_energy (w k g : ℝ) (hw : 0 < w) (hk : 0 < k) (hg : 0 < g) :
    w * deriv (fun w ↦ log (1 + k * w / g)) w = k / (g / w + k) := by
  have hder : HasDerivAt (fun w ↦ log (1 + k * w / g)) _ w :=
    ((((hasDerivAt_id' _).const_mul k).div_const g).const_add 1).log (by positivity)
  rw [hder.deriv]
  field_simp

end ResponseOfTheConeCrackingForce
